import Mathlib

/-!
# Spin current and write energy of a spin Hall channel

A channel of thickness a, width ws, length Ls, resistivity rs, spin Hall angle ths and spin diffusion length ls carries uniform charge current density Js. Spin diffusion along z is stationary. No spin crosses z=0; a magnet at z=a absorbs transverse spin ideally. mus is the transverse spin accumulation (electrochemical potential difference between spin directions, divided by e), and qs the transverse spin current density in charge current units. The diffusion equations are qs = ths·Js − (d(mus)/dz)/(2·rs) and d(qs)/dz = −mus/(2·rs·ls²).

With x=a/ls, the efficiency eta = 1 − 1/cosh(x) is the fraction of ths·Js delivered to the magnet; sl is its logarithmic slope x·(d(eta)/dx)/eta. Writing with a rectangular pulse of duration taus requires the delivered spin current density qcs, assumed independent of thickness. f2 = x/eta² is the dimensionless Joule energy at threshold.
-/

open Real

namespace SpinCurrentAndWriteEnergyOf

/-- For the accumulation profile −2·rs·ls·ths·Js·sinh((a − z)/ls)/cosh(a/ls), the spin Hall term plus the diffusion term gives the spin current density qs = ths·Js·(1 − cosh((a − z)/ls)/cosh(a/ls)). -/
theorem spin_current_from_accumulation_profile (z a ls rs ths Js qs : ℝ) (hz : 0 < z) (ha : 0 < a) (hls : 0 < ls) (hrs : 0 < rs)
    (hths : 0 < ths) (hJs : 0 < Js)
    (eqs : qs = ths * Js * (1 - cosh ((a - z) / ls) / cosh (a / ls))) :
    ths * Js - deriv (fun z ↦ (-2) * rs * ls * ths * Js * sinh ((a - z) / ls) / cosh (a / ls)) z / (2 * rs) = qs := by
  subst eqs
  have hder : HasDerivAt (fun z ↦ (-2) * rs * ls * ths * Js * sinh ((a - z) / ls) / cosh (a / ls)) _ z :=
    ((((hasDerivAt_id' _).const_sub a).div_const ls).sinh.const_mul ((-2) * rs * ls * ths * Js)).div_const (cosh (a / ls))
  rw [hder.deriv]
  field_simp

/-- The z-derivative of the spin current profile equals −mus/(2·rs·ls²), where mus is the accumulation profile. -/
theorem profiles_satisfy_spin_relaxation_equation (z a ls rs ths Js mus : ℝ) (hz : 0 < z) (ha : 0 < a) (hls : 0 < ls) (hrs : 0 < rs)
    (hths : 0 < ths) (hJs : 0 < Js)
    (emus : mus = (-2) * rs * ls * ths * Js * sinh ((a - z) / ls) / cosh (a / ls)) :
    deriv (fun z ↦ ths * Js * (1 - cosh ((a - z) / ls) / cosh (a / ls))) z = (-mus) / (2 * rs * ls ^ 2) := by
  subst emus
  have hder : HasDerivAt (fun z ↦ ths * Js * (1 - cosh ((a - z) / ls) / cosh (a / ls))) _ z :=
    (((((hasDerivAt_id' _).const_sub a).div_const ls).cosh.div_const (cosh (a / ls))).const_sub 1).const_mul (ths * Js)
  rw [hder.deriv]
  field_simp

/-- At z = 0, the z-derivative of the accumulation profile divided by 2·rs equals ths·Js, so the diffusion current cancels the spin Hall current there. -/
theorem diffusion_cancels_spin_hall_current_at_closed_face (a ls rs ths Js : ℝ) (ha : 0 < a) (hls : 0 < ls) (hrs : 0 < rs) (hths : 0 < ths)
    (hJs : 0 < Js) :
    deriv (fun z ↦ (-2) * rs * ls * ths * Js * sinh ((a - z) / ls) / cosh (a / ls)) 0 / (2 * rs) = ths * Js := by
  have hder : HasDerivAt (fun z ↦ (-2) * rs * ls * ths * Js * sinh ((a - z) / ls) / cosh (a / ls)) _ 0 :=
    ((((hasDerivAt_id' _).const_sub a).div_const ls).sinh.const_mul ((-2) * rs * ls * ths * Js)).div_const (cosh (a / ls))
  rw [hder.deriv]
  field_simp
  ring

/-- The accumulation profile is zero at the magnet, z = a. The equation is written with 1 added to both sides. -/
theorem accumulation_vanishes_at_magnet (a ls rs ths Js : ℝ) (ha : 0 < a) (hls : 0 < ls) (hrs : 0 < rs) (hths : 0 < ths)
    (hJs : 0 < Js) :
    (-2) * rs * ls * ths * Js * sinh ((a - a) / ls) / cosh (a / ls) + 1 = 1 := by
  norm_num

/-- At the magnet, z = a, the spin current profile takes the value ths·Js·(1 − 1/cosh(a/ls)). -/
theorem spin_current_delivered_to_magnet (a ls ths Js : ℝ) (ha : 0 < a) (hls : 0 < ls) (hths : 0 < ths) (hJs : 0 < Js) :
    ths * Js * (1 - cosh ((a - a) / ls) / cosh (a / ls)) = ths * Js * (1 - 1 / cosh (a / ls)) := by
  norm_num

/-- The square of the threshold current ws·ls·x·qcs/(ths·eta), times the channel resistance rs·Ls/(ws·ls·x) and the pulse duration taus, equals the energy scale rs·Ls·ws·ls·taus·qcs²/ths² times f2 = x/eta². -/
theorem joule_energy_at_threshold (x ls rs ths ws Ls taus qcs eta f2 : ℝ) (hx : 0 < x) (hls : 0 < ls) (hrs : 0 < rs)
    (hths : 0 < ths) (hws : 0 < ws) (hLs : 0 < Ls) (htaus : 0 < taus) (hqcs : 0 < qcs)
    (hne : eta ^ 2 ≠ 0) (hne1 : ths * eta ≠ 0) (eeta : eta = 1 - 1 / cosh x)
    (ef2 : f2 = x / eta ^ 2) :
    (ws * ls * x * qcs / (ths * eta)) ^ 2 * (rs * Ls / (ws * ls * x)) * taus = rs * Ls * ws * ls * taus * qcs ^ 2 / ths ^ 2 * f2 := by
  subst ef2 eeta
  field_simp

/-- The derivative of the efficiency 1 − 1/cosh(x) with respect to the reduced thickness x is tanh(x)/cosh(x). -/
theorem derivative_of_efficiency (x : ℝ) (hx : 0 < x) :
    deriv (fun x ↦ 1 - 1 / cosh x) x = tanh x / cosh x := by
  have hder : HasDerivAt (fun x ↦ 1 - 1 / cosh x) _ x :=
    ((hasDerivAt_const _ 1).fun_div (hasDerivAt_id' _).cosh (by positivity)).const_sub 1
  rw [hder.deriv]
  simp only [Real.sinh_eq, Real.cosh_eq, Real.tanh_eq_sinh_div_cosh]
  field_simp
  ring

/-- The logarithmic slope x·(d(eta)/dx)/eta of the efficiency equals sl = x·tanh(x)/(cosh(x) − 1). -/
theorem logarithmic_slope_of_efficiency (x eta sl : ℝ) (hx : 0 < x) (hne : cosh x - 1 ≠ 0) (hne1 : eta ≠ 0)
    (eeta : eta = 1 - 1 / cosh x) (esl : sl = x * tanh x / (cosh x - 1)) :
    x * deriv (fun x ↦ 1 - 1 / cosh x) x / eta = sl := by
  subst esl eeta
  have hder : HasDerivAt (fun x ↦ 1 - 1 / cosh x) _ x :=
    ((hasDerivAt_const _ 1).fun_div (hasDerivAt_id' _).cosh (by positivity)).const_sub 1
  rw [hder.deriv]
  simp only [Real.sinh_eq, Real.cosh_eq, Real.tanh_eq_sinh_div_cosh]
  field_simp
  ring

end SpinCurrentAndWriteEnergyOf
